import Mathlib

/-!
# Electron and hole capture by traps away from equilibrium

A semiconductor with nondegenerate carriers has one trap level with two charge states. NT is the total trap density. At equilibrium, N0 and P0 are the free-electron and hole densities, and mt is the density of traps holding an electron. The deviations from equilibrium, taken as positive, are ut for the electron density, vt for the hole density and wt for the density of filled traps. N1 and P1 are the electron and hole densities at which emission balances capture for a half-filled level. kn and kp are the capture coefficients for electrons and holes. The net capture rate, capture minus emission, is kn · (electron density · empty traps − N1 · filled traps) for electrons and kp · (hole density · filled traps − P1 · empty traps) for holes, with traps counted as densities.
-/

open Real

namespace ElectronAndHoleCaptureByTraps

/-- The net electron capture rate differs from its equilibrium value by kn · (NT − mt) · ut − kn · (N0 + N1) · wt, which is linear in the deviations, minus the product term kn · ut · wt. -/
theorem electron_capture_change_eq_linear_sub_product (kn N0 N1 NT mt ut wt : ℝ) (hkn : 0 < kn) (hN0 : 0 < N0) (hN1 : 0 < N1) (hNT : 0 < NT)
    (hmt : 0 < mt) (hut : 0 < ut) (hwt : 0 < wt) :
    kn * ((N0 + ut) * (NT - mt - wt) - N1 * (mt + wt)) - kn * (N0 * (NT - mt) - N1 * mt) = kn * (NT - mt) * ut - kn * (N0 + N1) * wt - kn * ut * wt := by
  ring

/-- The net hole capture rate differs from its equilibrium value by kp · mt · vt + kp · (P0 + P1) · wt, which is linear in the deviations, plus the product term kp · vt · wt. -/
theorem hole_capture_change_eq_linear_add_product (kp P0 P1 NT mt vt wt : ℝ) (hkp : 0 < kp) (hP0 : 0 < P0) (hP1 : 0 < P1) (hNT : 0 < NT)
    (hmt : 0 < mt) (hvt : 0 < vt) (hwt : 0 < wt) :
    kp * ((P0 + vt) * (mt + wt) - P1 * (NT - mt - wt)) - kp * (P0 * mt - P1 * (NT - mt)) = kp * mt * vt + kp * (P0 + P1) * wt + kp * vt * wt := by
  ring

end ElectronAndHoleCaptureByTraps
